import Mathlib

/-!
# Current and voltage along the transmission-line model of a contact

A metal contact of length dd covers the end of a conducting layer of width ww and sheet resistance Rq. It is modelled as a one-dimensional resistive line with the metal at zero potential. The coordinate x runs along the current, from the leading edge x = 0 to the end x = dd. The parameter r (resistance times area) acts as the line's specific contact resistivity, and lam = √(r/Rq) is the corresponding transfer length. The quantities r, Rq, dd and ww are positive.

The current i in the layer and the voltage v are to obey dv/dx = −Rq·i/ww and di/dx = −ww·v/r, with i(0) = I₀ and i(dd) = 0. The theorems check the two differential equations for the profiles

iline = i/I₀ = sinh((dd − x)/lam) / sinh(dd/lam),

vline = v/I₀ = (Rq·lam/ww)·cosh((dd − x)/lam) / sinh(dd/lam).
-/

open Real

namespace CurrentAndVoltageAlongTheTransmission

/-- The derivative with respect to x of the voltage per unit input current equals −Rq·iline/ww, which is Ohm's law along the layer. -/
theorem voltage_profile_satisfies_ohms_law_along_layer (x r Rq dd ww lam iline : ℝ) (hr : 0 < r) (hRq : 0 < Rq) (hdd : 0 < dd) (hww : 0 < ww)
    (elam : lam = √(r / Rq)) (eiline : iline = sinh ((dd - x) / lam) / sinh (dd / lam)) :
    deriv (fun x ↦ Rq * √(r / Rq) / ww * cosh ((dd - x) / √(r / Rq)) / sinh (dd / √(r / Rq))) x = (-Rq) * iline / ww := by
  subst eiline elam
  have hder : HasDerivAt (fun x ↦ Rq * √(r / Rq) / ww * cosh ((dd - x) / √(r / Rq)) / sinh (dd / √(r / Rq))) _ x :=
    ((((hasDerivAt_id' _).const_sub dd).div_const (√(r / Rq))).cosh.const_mul (Rq * √(r / Rq) / ww)).div_const (sinh (dd / √(r / Rq)))
  rw [hder.deriv]
  field_simp

/-- The derivative with respect to x of the current per unit input current equals −ww·vline/r. The current that the layer loses per unit length thus equals the current per unit length that crosses the interface into the metal. -/
theorem current_profile_satisfies_interface_leakage_equation (x r Rq dd ww lam vline : ℝ) (hr : 0 < r) (hRq : 0 < Rq) (hdd : 0 < dd) (hww : 0 < ww)
    (elam : lam = √(r / Rq))
    (evline : vline = Rq * lam / ww * cosh ((dd - x) / lam) / sinh (dd / lam)) :
    deriv (fun x ↦ sinh ((dd - x) / √(r / Rq)) / sinh (dd / √(r / Rq))) x = (-ww) * vline / r := by
  subst evline elam
  have hder : HasDerivAt (fun x ↦ sinh ((dd - x) / √(r / Rq)) / sinh (dd / √(r / Rq))) _ x :=
    (((hasDerivAt_id' _).const_sub dd).div_const (√(r / Rq))).sinh.div_const (sinh (dd / √(r / Rq)))
  rw [hder.deriv]
  grind

end CurrentAndVoltageAlongTheTransmission
